import Mathlib

/-!
# Path-length straggling of an ion slowing in an amorphous target

An ion of energy E slows in a uniform amorphous target through independent elastic collisions and nonfluctuating electronic friction with stopping cross section Sₑ = Sₑ₀√(E/E₀), E₀ being the initial energy. Collisions transfer energy T with cross section dσ = Sₙ dT/(2√(γE) T^(3/2)), 0 < T ≤ γE, where Sₙ is the constant nuclear stopping cross section and γ = 4M₁M₂/(M₁+M₂)². N is the atomic density; R(E) and V(E) are the mean and variance of the remaining path length.

In the squared-path identity, y = R(E) and z = R(E−T). In the derivative, u = √(E/E₀), z = Sₑ₀/Sₙ, and u²/(1+zu)³ is proportional to the energy integrand of V at leading order in γ. In the frictionless variance balance, x = E and g = γ. In the mass identity, y = M₁ and z = M₂ are the ion and target-atom masses.
-/

open Real

namespace PathLengthStragglingOfAnIon

/-- The squares of the mean remaining paths y before a collision and z after it differ by 2yΔR − (ΔR)², where ΔR = y − z. -/
theorem squared_mean_path_difference (y z : ℝ) (hy : 0 < y) (hz : 0 < z) :
    y ^ 2 - z ^ 2 = 2 * y * (y - z) - (y - z) ^ 2 := by
  ring

/-- For positive u and positive electronic-to-nuclear stopping ratio z, the factor u²/(1+zu)³ in the leading-order variance integrand has derivative u(2 − zu)/(1+zu)⁴ with respect to u. -/
theorem variance_integrand_derivative (u z : ℝ) (hu : 0 < u) (hz : 0 < z) :
    deriv (fun u ↦ u ^ 2 / (1 + z * u) ^ 3) u = u * (2 - z * u) / (1 + z * u) ^ 4 := by
  have hder : HasDerivAt (fun u ↦ u ^ 2 / (1 + z * u) ^ 3) _ u :=
    ((hasDerivAt_id' _).fun_pow 2).fun_div ((((hasDerivAt_id' _).const_mul z).const_add 1).fun_pow 3) (by positivity)
  rw [hder.deriv]
  field_simp
  ring

/-- For positive x and g with g ≠ 6, the coefficient c = g/(6 − g) satisfies c·x·(2 − g/3) = gx/3. This equation is the variance balance without electronic friction for V = c·(x/(NSₙ))², multiplied by NSₙ. -/
theorem coefficient_satisfies_frictionless_variance_balance (x g : ℝ) (hx : 0 < x) (hg : 0 < g) (hne : 6 - g ≠ 0) :
    g / (6 - g) * x * (2 - g / 3) = g * x / 3 := by
  field_simp
  ring

/-- For positive masses y and z, one minus the head-on energy transfer fraction γ = 4yz/(y+z)² equals (y − z)²/(y+z)². -/
theorem one_sub_max_transfer_fraction_eq_mass_ratio_sq (y z : ℝ) (hy : 0 < y) (hz : 0 < z) :
    1 - 4 * y * z / (y + z) ^ 2 = (y - z) ^ 2 / (y + z) ^ 2 := by
  field_simp
  ring

end PathLengthStragglingOfAnIon
